import Mathlib

/-!
# Transconductance of a velocity-saturated FinFET

An n-channel FinFET with an undoped fin is treated with Boltzmann statistics, a uniform potential across the fin, a gradual channel of fixed length L, and constant mobility μ up to the velocity v_sat, reached at the drain end. U_T is the thermal voltage, C_ox the oxide capacitance per area, W the gated width.

q is the electron charge magnitude per gated area divided by 2·C_ox·U_T. x = I_D/I_spec is the inversion coefficient, with drain current I_D and I_spec = 2μ·C_ox·U_T²·W/L. lam is 2μ·U_T/(v_sat·L), s is 2q + 1 at the source, and g is the transconductance g_m times U_T/I_spec. D abbreviates 2 + lam·(1 + lam·x), and u is lam²·x/(2 + lam).

For bias-independent gate capacitance, (g_m/I_D)·f_T, with transit frequency f_T, is proportional to g²/x. Its maximum requires s·w = 2, where w = u(3 + u)/(1 + u)².
-/

open Real

namespace TransconductanceOfAVelocitySaturatedFinfet

/-- The reciprocal of the derivative of 2q + ln q with respect to q is q/(2q + 1). This is the change of the normalised charge q per change of gate voltage in units of U_T, at fixed quasi-Fermi potential. -/
theorem charge_response_to_gate_voltage (q : ℝ) (hq : 0 < q) (hne : deriv (fun q ↦ 2 * q + log q) q ≠ 0) :
    1 / deriv (fun q ↦ 2 * q + log q) q = q / (2 * q + 1) := by
  have hder : HasDerivAt (fun q ↦ 2 * q + log q) _ q :=
    ((hasDerivAt_id' _).const_mul 2).fun_add ((hasDerivAt_id' _).log (by positivity))
  rw [hder.deriv]
  field_simp

/-- The voltage response of the normalised source charge, (s − 1)/(2s), divided by the derivative of that charge with respect to the inversion coefficient x, equals the normalised transconductance g = (s − 1)/D. -/
theorem normalised_transconductance_from_source_charge (x lam D s g : ℝ) (hx : 0 < x) (hlam : 0 < lam)
    (hne : deriv (fun x ↦ (√(4 * x + (1 + lam * x) ^ 2) - 1) / 2) x ≠ 0)
    (eD : D = 2 + lam * (1 + lam * x)) (es : s = √(4 * x + (1 + lam * x) ^ 2))
    (eg : g = (s - 1) / D) :
    (s - 1) / 2 / s / deriv (fun x ↦ (√(4 * x + (1 + lam * x) ^ 2) - 1) / 2) x = g := by
  subst eg es eD
  have hder : HasDerivAt (fun x ↦ (√(4 * x + (1 + lam * x) ^ 2) - 1) / 2) _ x :=
    (((((hasDerivAt_id' _).const_mul 4).fun_add ((((hasDerivAt_id' _).const_mul lam).const_add 1).fun_pow 2)).sqrt (by positivity)).sub_const 1).div_const 2
  rw [hder.deriv]
  field_simp
  ring

/-- The factor w = u(3 + u)/(1 + u)² in the condition for the maximum differs from 1 by (u − 1)/(1 + u)². -/
theorem maximum_condition_factor_sub_one (u : ℝ) (hu : 0 < u) :
    u * (3 + u) / (1 + u) ^ 2 - 1 = (u - 1) / (1 + u) ^ 2 := by
  field_simp
  ring

end TransconductanceOfAVelocitySaturatedFinfet
